import Mathlib

/-!
# Supercurrent, vortex energy scale and lower critical field at large κ

A superconductor is described by Ginzburg–Landau theory in SI units. Here lam is the penetration depth, xi the coherence length, κ = lam/xi, P the flux quantum and mu the vacuum permeability. The thermodynamic critical field is taken as Hs = P/(2√2·π·mu·lam·xi), and eL = P²/(4π·mu·lam²) is an energy per length.

The order parameter has amplitude f relative to the Meissner state. Along one direction, g is the component of its phase gradient and Av that of the vector potential. The gauge-invariant phase gradient Q = g − 2π·Av/P contributes the kinetic energy density mu·Hs²·xi²·f²·Q², and minus its derivative with respect to Av is the supercurrent density.

For κ ≫ 1, to logarithmic accuracy, a singly quantised vortex line is taken to have energy per length eL·ln κ; dividing by P gives the lower critical field. The quantities lam, xi, P, mu, f, g and Av are positive.
-/

open Real

namespace SupercurrentVortexEnergyScaleAndLower

/-- Minus the derivative of the kinetic energy density with respect to the vector potential component Av, which is the supercurrent density, equals P·f²·Q/(2π·mu·lam²), where Q = g − 2π·Av/P. -/
theorem supercurrent_from_kinetic_energy_density (lam xi P mu f g Av : ℝ) (hlam : 0 < lam) (hxi : 0 < xi) (hP : 0 < P) (hmu : 0 < mu)
    (hf : 0 < f) (hg : 0 < g) (hAv : 0 < Av) :
    -deriv (fun Av ↦ mu * (P / (2 * √2 * π * mu * lam * xi)) ^ 2 * xi ^ 2 * f ^ 2 * (g - 2 * π * Av / P) ^ 2) Av = P * f ^ 2 * (g - 2 * π * Av / P) / (2 * π * mu * lam ^ 2) := by
  have hder : HasDerivAt (fun Av ↦ mu * (P / (2 * √2 * π * mu * lam * xi)) ^ 2 * xi ^ 2 * f ^ 2 * (g - 2 * π * Av / P) ^ 2) _ Av :=
    (((((hasDerivAt_id' _).const_mul (2 * π)).div_const P).const_sub g).fun_pow 2).const_mul (mu * (P / (2 * √2 * π * mu * lam * xi)) ^ 2 * xi ^ 2 * f ^ 2)
  rw [hder.deriv]
  grind

/-- The energy per length eL equals 2π·mu·Hs²·xi², where Hs is the thermodynamic critical field. -/
theorem line_energy_scale_via_thermodynamic_critical_field (lam xi P mu Hs eL : ℝ) (hlam : 0 < lam) (hxi : 0 < xi) (hP : 0 < P) (hmu : 0 < mu)
    (eHs : Hs = P / (2 * √2 * π * mu * lam * xi)) (eeL : eL = P ^ 2 / (4 * π * mu * lam ^ 2)) :
    2 * π * mu * Hs ^ 2 * xi ^ 2 = eL := by
  subst eeL eHs
  field_simp
  rw [Real.sq_sqrt (by positivity)]
  ring

/-- The expression eL·ln κ/P for the lower critical field to logarithmic accuracy equals Hs·ln κ/(√2·κ), with κ = lam/xi. -/
theorem lower_critical_field_via_thermodynamic_critical_field (lam xi P mu Hs eL : ℝ) (hlam : 0 < lam) (hxi : 0 < xi) (hP : 0 < P) (hmu : 0 < mu)
    (eHs : Hs = P / (2 * √2 * π * mu * lam * xi)) (eeL : eL = P ^ 2 / (4 * π * mu * lam ^ 2)) :
    eL * log (lam / xi) / P = Hs * log (lam / xi) / (√2 * lam / xi) := by
  subst eeL eHs
  field_simp
  rw [Real.sq_sqrt (by positivity)]
  ring

end SupercurrentVortexEnergyScaleAndLower
